import Mathlib

/-!
# Solvent effects on a mean-field surface rate

Solute A and solvent W compete for equivalent surface sites under a dilute solution with ideal vapour. Occupants mix randomly, adsorption is equilibrated, and adsorbed A reacts irreversibly through a one-site transition state, with a rate from transition-state theory.

tau is k_BT. w0, wA, wW, wT are the free energies the liquid adds to the empty site, adsorbed A, adsorbed W and the transition state; wl is that of moving one A from vapour into liquid at equal concentration. All five are taken positive. kts is the dry-surface rate constant of adsorbed A. af and bf are dry-surface adsorption constant times fugacity for A and W; where wl appears, af has RT times A's concentration instead of fugacity. Dn and Dc are the rate's denominators.

ka and kw are the adsorption constants of A and W under liquid, hh is Henry's constant (pressure/concentration), cc A's concentration, pp W's saturation pressure.
-/

open Real

namespace SolventEffectsOnAMeanField

/-- At fixed temperature and fugacities, k_BT times the derivative of the logarithm of the rate with respect to the transition state's excess free energy is −1. -/
theorem log_rate_sensitivity_to_transition_state_energy (tau w0 wA wW wT af bf kts : ℝ) (htau : 0 < tau) (hw0 : 0 < w0) (hwA : 0 < wA)
    (hwW : 0 < wW) (hwT : 0 < wT) (haf : 0 < af) (hbf : 0 < bf) (hkts : 0 < kts) :
    tau * deriv (fun wT ↦ log (kts * af * exp ((-wT) / tau) / (exp ((-w0) / tau) + af * exp ((-wA) / tau) + bf * exp ((-wW) / tau)))) wT = -1 := by
  have hder : HasDerivAt (fun wT ↦ log (kts * af * exp ((-wT) / tau) / (exp ((-w0) / tau) + af * exp ((-wA) / tau) + bf * exp ((-wW) / tau)))) _ wT :=
    ((((hasDerivAt_id' _).fun_neg.div_const tau).exp.const_mul (kts * af)).div_const (exp ((-w0) / tau) + af * exp ((-wA) / tau) + bf * exp ((-wW) / tau))).log (by positivity)
  rw [hder.deriv]
  field_simp

/-- At fixed temperature and fugacities, k_BT times the derivative of the logarithm of the rate with respect to the excess free energy of adsorbed A equals the coverage of A. -/
theorem log_rate_sensitivity_to_adsorbed_solute_energy_eq_coverage (tau w0 wA wW wT af bf kts Dn : ℝ) (htau : 0 < tau) (hw0 : 0 < w0) (hwA : 0 < wA)
    (hwW : 0 < wW) (hwT : 0 < wT) (haf : 0 < af) (hbf : 0 < bf) (hkts : 0 < kts)
    (eDn : Dn = exp ((-w0) / tau) + af * exp ((-wA) / tau) + bf * exp ((-wW) / tau)) :
    tau * deriv (fun wA ↦ log (kts * af * exp ((-wT) / tau) / (exp ((-w0) / tau) + af * exp ((-wA) / tau) + bf * exp ((-wW) / tau)))) wA = af * exp ((-wA) / tau) / Dn := by
  subst eDn
  have hder : HasDerivAt (fun wA ↦ log (kts * af * exp ((-wT) / tau) / (exp ((-w0) / tau) + af * exp ((-wA) / tau) + bf * exp ((-wW) / tau)))) _ wA :=
    ((hasDerivAt_const _ (kts * af * exp ((-wT) / tau))).fun_div (((((hasDerivAt_id' _).fun_neg.div_const tau).exp.const_mul af).const_add (exp ((-w0) / tau))).add_const (bf * exp ((-wW) / tau))) (by positivity)).log (by positivity)
  rw [hder.deriv]
  field_simp
  ring

/-- At fixed temperature and fugacities, k_BT times the derivative of the logarithm of the rate with respect to the excess free energy of adsorbed W equals the coverage of W. -/
theorem log_rate_sensitivity_to_adsorbed_solvent_energy_eq_coverage (tau w0 wA wW wT af bf kts Dn : ℝ) (htau : 0 < tau) (hw0 : 0 < w0) (hwA : 0 < wA)
    (hwW : 0 < wW) (hwT : 0 < wT) (haf : 0 < af) (hbf : 0 < bf) (hkts : 0 < kts)
    (eDn : Dn = exp ((-w0) / tau) + af * exp ((-wA) / tau) + bf * exp ((-wW) / tau)) :
    tau * deriv (fun wW ↦ log (kts * af * exp ((-wT) / tau) / (exp ((-w0) / tau) + af * exp ((-wA) / tau) + bf * exp ((-wW) / tau)))) wW = bf * exp ((-wW) / tau) / Dn := by
  subst eDn
  have hder : HasDerivAt (fun wW ↦ log (kts * af * exp ((-wT) / tau) / (exp ((-w0) / tau) + af * exp ((-wA) / tau) + bf * exp ((-wW) / tau)))) _ wW :=
    ((hasDerivAt_const _ (kts * af * exp ((-wT) / tau))).fun_div ((((hasDerivAt_id' _).fun_neg.div_const tau).exp.const_mul bf).const_add (exp ((-w0) / tau) + af * exp ((-wA) / tau))) (by positivity)).log (by positivity)
  rw [hder.deriv]
  field_simp
  ring

/-- At fixed temperature, concentration of A and fugacity of W, k_BT times the derivative of the logarithm of the rate with respect to the free energy of moving A from vapour into the liquid equals one minus the coverage of A. -/
theorem log_rate_sensitivity_to_bulk_solvation_at_fixed_concentration (tau w0 wA wW wT af bf kts wl Dc : ℝ) (htau : 0 < tau) (hw0 : 0 < w0) (hwA : 0 < wA)
    (hwW : 0 < wW) (hwT : 0 < wT) (haf : 0 < af) (hbf : 0 < bf) (hkts : 0 < kts)
    (hwl : 0 < wl)
    (eDc : Dc = exp ((-w0) / tau) + af * exp ((wl - wA) / tau) + bf * exp ((-wW) / tau)) :
    tau * deriv (fun wl ↦ log (kts * af * exp ((wl - wT) / tau) / (exp ((-w0) / tau) + af * exp ((wl - wA) / tau) + bf * exp ((-wW) / tau)))) wl = 1 - af * exp ((wl - wA) / tau) / Dc := by
  subst eDc
  have hder : HasDerivAt (fun wl ↦ log (kts * af * exp ((wl - wT) / tau) / (exp ((-w0) / tau) + af * exp ((wl - wA) / tau) + bf * exp ((-wW) / tau)))) _ wl :=
    (((((hasDerivAt_id' _).sub_const wT).div_const tau).exp.const_mul (kts * af)).fun_div ((((((hasDerivAt_id' _).sub_const wA).div_const tau).exp.const_mul af).const_add (exp ((-w0) / tau))).add_const (bf * exp ((-wW) / tau))) (by positivity)).log (by positivity)
  rw [hder.deriv]
  field_simp

/-- The coverage of A in competition with the solvent is a Langmuir isotherm in the concentration of A. Its apparent adsorption constant is ka·hh/(1 + kw·pp). -/
theorem competitive_coverage_eq_langmuir_with_apparent_constant (ka kw hh cc pp : ℝ) (hka : 0 < ka) (hkw : 0 < kw) (hhh : 0 < hh) (hcc : 0 < cc)
    (hpp : 0 < pp) :
    ka * hh * cc / (1 + ka * hh * cc + kw * pp) = ka * hh / (1 + kw * pp) * cc / (1 + ka * hh / (1 + kw * pp) * cc) := by
  field_simp
  ring

end SolventEffectsOnAMeanField
